import Mathlib

/-!
# Grain-boundary grooving by surface diffusion

A groove forms where a grain boundary meets the initially flat surface of a metal at a right angle. The surface energy gs and the boundary energy gg, both per area, are constant and isotropic. On each side of the boundary, a surface point at the small horizontal distance ell from the groove root lies at height a above the root, and the surface between them is straight.

The profile y(x, t) is the surface height relative to the original surface at distance x from the boundary, after time t. Slopes are small, and atoms move by surface diffusion alone, with none passing through the boundary. Then ∂y/∂t = −Bs ∂⁴y/∂x⁴, and ms is the slope ∂y/∂x at the root (x → 0⁺). Y is the cosine transform ∫₀^∞ y cos(kx) dx at wavenumber k.
-/

open Real

namespace GrainBoundaryGroovingBySurfaceDiffusion

/-- The derivative of the groove energy 2 gs √(ell² + a²) − gg a with respect to the height a is 2 gs sin θ − gg, where sin θ = a/√(ell² + a²) and θ is the inclination of the surface at the root. -/
theorem deriv_groove_energy_wrt_height (a ell gs gg : ℝ) (ha : 0 < a) (hell : 0 < ell) (hgs : 0 < gs) (hgg : 0 < gg) :
    deriv (fun a ↦ 2 * gs * √(ell ^ 2 + a ^ 2) - gg * a) a = 2 * gs * a / √(ell ^ 2 + a ^ 2) - gg := by
  have hder : HasDerivAt (fun a ↦ 2 * gs * √(ell ^ 2 + a ^ 2) - gg * a) _ a :=
    (((((hasDerivAt_id' _).fun_pow 2).const_add (ell ^ 2)).sqrt (by positivity)).const_mul (2 * gs)).fun_sub ((hasDerivAt_id' _).const_mul gg)
  rw [hder.deriv]
  ring

/-- The cosine transform Y = −(ms/k²)(1 − exp(−Bs k⁴ t)) of the groove profile satisfies the evolution equation ∂Y/∂t = −Bs k⁴ Y − Bs ms k². -/
theorem cosine_transform_satisfies_evolution_equation (k Bs ms t Y : ℝ) (hk : 0 < k) (hBs : 0 < Bs) (hms : 0 < ms) (ht : 0 < t)
    (eY : Y = (-(ms / k ^ 2)) * (1 - exp ((-Bs) * k ^ 4 * t))) :
    deriv (fun t ↦ (-(ms / k ^ 2)) * (1 - exp ((-Bs) * k ^ 4 * t))) t = (-Bs) * k ^ 4 * Y - Bs * ms * k ^ 2 := by
  subst eY
  have hder : HasDerivAt (fun t ↦ (-(ms / k ^ 2)) * (1 - exp ((-Bs) * k ^ 4 * t))) _ t :=
    (((hasDerivAt_id' _).const_mul ((-Bs) * k ^ 4)).exp.const_sub 1).const_mul (-(ms / k ^ 2))
  rw [hder.deriv]
  field_simp
  ring

end GrainBoundaryGroovingBySurfaceDiffusion
